import Mathlib

/-!
# Sheath voltage ratio and self-bias in an asymmetric sputtering discharge

A capacitively coupled discharge has planar, electron-free sheaths, static ion densities, no bulk voltage and constant total sheath charge. The target sheath collapses fully; the grounded sheath retains the charge fraction fs at its minimum. The ion density is rs·N within distance ds of the target, N beyond, and n_g in the grounded sheath. With target-to-ground area ratio α, Ks = α²(N/n_g)/(1−fs)² and ks = (1−fs²)Ks.

The drive has maximum Vps, minimum Vmv and peak-to-peak voltage Vs; etav is the self-bias, Upb the peak target sheath voltage, and es the symmetry parameter (peak grounded sheath voltage divided by Upb). For maximum target sheath width s ≥ ds and a = (1−rs)ds, the model gives es = Ks(s−a)²/(s²−a·ds) and the width equation 2ε₀Vs/(eN) = s²−a·ds+ks(s−a)² (e: elementary charge; ε₀: vacuum permittivity). The model's formulas for etav and Upb are taken as given.
-/

open Real

namespace SheathVoltageRatioAndSelfBias

/-- When the maximum target sheath width equals the distance ds to the density step, the right side of the width equation equals rs·ds²·(1 + ks·rs). -/
theorem width_equation_at_density_step (ds ks rs : ℝ) (hds : 0 < ds) (hks : 0 < ks) (hrs : 0 < rs) :
    ds ^ 2 - (1 - rs) * ds * ds + ks * (ds - (1 - rs) * ds) ^ 2 = rs * ds ^ 2 * (1 + ks * rs) := by
  ring

/-- When the maximum target sheath width equals ds, the model's expression for the symmetry parameter equals rs·Ks. -/
theorem symmetry_parameter_at_density_step (ds Ks rs : ℝ) (hds : 0 < ds) (hKs : 0 < Ks) (hrs : 0 < rs)
    (hne : ds ^ 2 - (1 - rs) * ds * ds ≠ 0) :
    Ks * (ds - (1 - rs) * ds) ^ 2 / (ds ^ 2 - (1 - rs) * ds * ds) = rs * Ks := by
  field_simp
  ring

/-- With the given formulas for the self-bias and Upb, the target potential at the drive maximum, Vps + etav, equals the peak grounded sheath voltage es·Upb. -/
theorem target_potential_at_drive_maximum (Vs Vps es fs Upb Vmv etav : ℝ) (hVs : 0 < Vs) (hVps : 0 < Vps) (hes : 0 < es)
    (hfs : 0 < fs) (hne : 1 + (1 - fs ^ 2) * es ≠ 0)
    (eUpb : Upb = Vs / (1 + (1 - fs ^ 2) * es)) (eVmv : Vmv = Vps - Vs)
    (eetav : etav = (-((1 - fs ^ 2 * es) * Vps + es * Vmv)) / (1 + (1 - fs ^ 2) * es)) :
    Vps + etav = es * Upb := by
  subst eetav eVmv eUpb
  grind

/-- With the given formulas for the self-bias and Upb, the target potential at the drive minimum, Vmv + etav, equals the residual grounded sheath voltage fs²·es·Upb minus the peak target sheath voltage Upb. -/
theorem target_potential_at_drive_minimum (Vs Vps es fs Upb Vmv etav : ℝ) (hVs : 0 < Vs) (hVps : 0 < Vps) (hes : 0 < es)
    (hfs : 0 < fs) (hne : 1 + (1 - fs ^ 2) * es ≠ 0)
    (eUpb : Upb = Vs / (1 + (1 - fs ^ 2) * es)) (eVmv : Vmv = Vps - Vs)
    (eetav : etav = (-((1 - fs ^ 2 * es) * Vps + es * Vmv)) / (1 + (1 - fs ^ 2) * es)) :
    Vmv + etav = fs ^ 2 * es * Upb - Upb := by
  subst eetav eVmv eUpb
  grind

/-- For a drive with extremes ±Vs/2, such as a sinusoid, the self-bias formula reduces to (Vs/2)·((1 + fs²)·es − 1)/(1 + (1 − fs²)·es). -/
theorem self_bias_for_sinusoidal_drive (Vs es fs : ℝ) (hVs : 0 < Vs) (hes : 0 < es) (hfs : 0 < fs)
    (hne : 1 + (1 - fs ^ 2) * es ≠ 0) :
    (-((1 - fs ^ 2 * es) * (Vs / 2) + es * (Vs / 2 - Vs))) / (1 + (1 - fs ^ 2) * es) = Vs / 2 * ((1 + fs ^ 2) * es - 1) / (1 + (1 - fs ^ 2) * es) := by
  ring

/-- With the given self-bias formula, 1/es equals fs² minus the ratio of the target potential at the drive minimum to that at the drive maximum, provided the latter is nonzero. -/
theorem inverse_symmetry_parameter_from_target_potentials (Vs Vps es fs Vmv etav : ℝ) (hVs : 0 < Vs) (hVps : 0 < Vps) (hes : 0 < es) (hfs : 0 < fs)
    (hne : 1 + (1 - fs ^ 2) * es ≠ 0) (hne1 : Vps + etav ≠ 0) (eVmv : Vmv = Vps - Vs)
    (eetav : etav = (-((1 - fs ^ 2 * es) * Vps + es * Vmv)) / (1 + (1 - fs ^ 2) * es)) :
    fs ^ 2 - (Vmv + etav) / (Vps + etav) = 1 / es := by
  subst eetav eVmv
  grind

end SheathVoltageRatioAndSelfBias
